import Mathlib

/-!
# Maxwell Garnett spheres: small permittivity ratio and crossovers

Spheres of relative permittivity ε₂ fill a volume fraction f, with 0 < f < 1, of a host of relative permittivity ε₁. The premises are local isotropic response, electrostatics at the scale of a sphere, and a mean-field closure in which each sphere responds as if alone in the mean host field. With r = ε₂/ε₁, the effective relative permittivity ε of the mixture then satisfies ε/ε₁ = (2(1 − f) + (1 + 2f)r) / (2 + f + (1 − f)r). The two terms of the numerator are equal in magnitude at |r| = 2(1 − f)/(1 + 2f), and those of the denominator at |r| = (2 + f)/(1 − f).
-/

open Real

namespace MaxwellGarnettSpheresSmallPermittivityRatio

/-- At r = 0, the Maxwell Garnett expression for ε/ε₁ equals (2 − 2f)/(2 + f). -/
theorem effective_permittivity_ratio_at_zero (f : ℝ) (hf : 0 < f) (hne : 2 + f + (1 - f) * 0 ≠ 0) :
    (2 * (1 - f) + (1 + 2 * f) * 0) / (2 + f + (1 - f) * 0) = (2 - 2 * f) / (2 + f) := by
  ring

/-- The derivative of the Maxwell Garnett expression for ε/ε₁ with respect to r, taken at r = 0 with f fixed, is 9f/(2 + f)². -/
theorem deriv_effective_permittivity_ratio_at_zero (f : ℝ) (hf : 0 < f) (hne : 2 + f + (1 - f) * 0 ≠ 0) :
    deriv (fun r ↦ (2 * (1 - f) + (1 + 2 * f) * r) / (2 + f + (1 - f) * r)) 0 = 9 * f / (2 + f) ^ 2 := by
  have hder : HasDerivAt (fun r ↦ (2 * (1 - f) + (1 + 2 * f) * r) / (2 + f + (1 - f) * r)) _ 0 :=
    (((hasDerivAt_id' _).const_mul (1 + 2 * f)).const_add (2 * (1 - f))).fun_div (((hasDerivAt_id' _).const_mul (1 - f)).const_add (2 + f)) (by positivity)
  rw [hder.deriv]
  ring

/-- The value of |r| at which the denominator terms balance exceeds the value at which the numerator terms balance by 9f/((1 − f)(1 + 2f)). -/
theorem denominator_crossover_sub_numerator_crossover (f : ℝ) (hf : 0 < f) (hne : 1 - f ≠ 0) (hne1 : (1 - f) * (1 + 2 * f) ≠ 0) :
    (2 + f) / (1 - f) - 2 * (1 - f) / (1 + 2 * f) = 9 * f / ((1 - f) * (1 + 2 * f)) := by
  field_simp
  ring

end MaxwellGarnettSpheresSmallPermittivityRatio
